import Mathlib

/-!
# Desorption of Fe from wafers in a closed tank: relaxation rate and plateau

Fe desorbs from the oxide of silicon wafers of total wetted area As into a closed, well-mixed bath of constant volume Vs. The coverage N (atoms per area) starts at N₀, and the bath concentration C starts at zero. The premises are the linear rate law dN/dt = −kds·N + kas·C and conservation of Fe, Vs·C = As·(N₀ − N). Here t is time, kds the desorption constant (inverse time) and kas the adsorption constant (length per time); kds, kas, As and Vs are positive.

The relaxation rate is lams = kds + kas·As/Vs, and the plateau of N/N₀ is rs = 1/(1 + Vs·kds/(As·kas)). The relative coverage N/N₀ is ys = rs + (1 − rs)·exp(−lams·t), so C/N₀ = (As/Vs)·(1 − ys). The wrong trial curve yw = rs + (1 − rs)·exp(−kds·t) has the same plateau but relaxes at the rate kds.
-/

open Real

namespace DesorptionOfFeFromWafersIn

/-- The ratio kas/kds of the adsorption and desorption constants equals (Vs/As)·rs/(1 − rs). -/
theorem ratio_of_constants_from_plateau (kds kas As Vs rs : ℝ) (hkds : 0 < kds) (hkas : 0 < kas) (hAs : 0 < As) (hVs : 0 < Vs)
    (hne : 1 - rs ≠ 0) (ers : rs = 1 / (1 + Vs * kds / (As * kas))) :
    Vs / As * rs / (1 - rs) = kas / kds := by
  subst ers
  field_simp
  ring

/-- The trial curve yw satisfies the rate law with the bath concentration C/N₀ held at its plateau value (As/Vs)·(1 − rs). -/
theorem trial_curve_obeys_rate_law_with_bath_held_at_plateau (kds kas As Vs t rs yw : ℝ) (hkds : 0 < kds) (hkas : 0 < kas) (hAs : 0 < As)
    (hVs : 0 < Vs) (ht : 0 < t) (ers : rs = 1 / (1 + Vs * kds / (As * kas)))
    (eyw : yw = rs + (1 - rs) * exp ((-kds) * t)) :
    deriv (fun t ↦ 1 / (1 + Vs * kds / (As * kas)) + (1 - 1 / (1 + Vs * kds / (As * kas))) * exp ((-kds) * t)) t = (-kds) * yw + kas * (As / Vs) * (1 - rs) := by
  subst eyw ers
  have hder : HasDerivAt (fun t ↦ 1 / (1 + Vs * kds / (As * kas)) + (1 - 1 / (1 + Vs * kds / (As * kas))) * exp ((-kds) * t)) _ t :=
    (((hasDerivAt_id' _).const_mul (-kds)).exp.const_mul (1 - 1 / (1 + Vs * kds / (As * kas)))).const_add (1 / (1 + Vs * kds / (As * kas)))
  rw [hder.deriv]
  field_simp
  ring

/-- Inserted into the rate law with the bath concentration given by conservation of Fe, the trial curve yw leaves the residual kas·(As/Vs)·(1 − rs)·exp(−kds·t). -/
theorem trial_curve_residual_in_closed_tank_rate_law (kds kas As Vs t rs yw : ℝ) (hkds : 0 < kds) (hkas : 0 < kas) (hAs : 0 < As)
    (hVs : 0 < Vs) (ht : 0 < t) (ers : rs = 1 / (1 + Vs * kds / (As * kas)))
    (eyw : yw = rs + (1 - rs) * exp ((-kds) * t)) :
    deriv (fun t ↦ 1 / (1 + Vs * kds / (As * kas)) + (1 - 1 / (1 + Vs * kds / (As * kas))) * exp ((-kds) * t)) t + kds * yw - kas * (As / Vs) * (1 - yw) = kas * (As / Vs) * (1 - rs) * exp ((-kds) * t) := by
  subst eyw ers
  have hder : HasDerivAt (fun t ↦ 1 / (1 + Vs * kds / (As * kas)) + (1 - 1 / (1 + Vs * kds / (As * kas))) * exp ((-kds) * t)) _ t :=
    (((hasDerivAt_id' _).const_mul (-kds)).exp.const_mul (1 - 1 / (1 + Vs * kds / (As * kas)))).const_add (1 / (1 + Vs * kds / (As * kas)))
  rw [hder.deriv]
  field_simp
  ring

/-- The deviation of the bath concentration C/N₀ from its plateau value is −As/Vs times the deviation ys − rs of the relative coverage from its plateau. -/
theorem excess_on_wafers_is_deficit_in_bath (kds kas As Vs t rs lams ys : ℝ) (hkds : 0 < kds) (hkas : 0 < kas) (hAs : 0 < As)
    (hVs : 0 < Vs) (ht : 0 < t) (ers : rs = 1 / (1 + Vs * kds / (As * kas)))
    (elams : lams = kds + kas * As / Vs) (eys : ys = rs + (1 - rs) * exp ((-lams) * t)) :
    As / Vs * (1 - ys) - As / Vs * (1 - rs) = (-(As / Vs)) * (ys - rs) := by
  subst eys elams ers
  ring

/-- For t > 0 the relative coverage ys, which relaxes at the rate lams, satisfies the closed-tank rate law dys/dt = −kds·ys + kas·(As/Vs)·(1 − ys). -/
theorem coverage_obeys_closed_tank_rate_law (kds kas As Vs t lams rs ys : ℝ) (hkds : 0 < kds) (hkas : 0 < kas) (hAs : 0 < As)
    (hVs : 0 < Vs) (ht : 0 < t) (elams : lams = kds + kas * As / Vs)
    (ers : rs = 1 / (1 + Vs * kds / (As * kas)))
    (eys : ys = rs + (1 - rs) * exp ((-lams) * t)) :
    deriv (fun t ↦ 1 / (1 + Vs * kds / (As * kas)) + (1 - 1 / (1 + Vs * kds / (As * kas))) * exp ((-(kds + kas * As / Vs)) * t)) t = (-kds) * ys + kas * (As / Vs) * (1 - ys) := by
  subst eys ers elams
  have hder : HasDerivAt (fun t ↦ 1 / (1 + Vs * kds / (As * kas)) + (1 - 1 / (1 + Vs * kds / (As * kas))) * exp ((-(kds + kas * As / Vs)) * t)) _ t :=
    (((hasDerivAt_id' _).const_mul (-(kds + kas * As / Vs))).exp.const_mul (1 - 1 / (1 + Vs * kds / (As * kas)))).const_add (1 / (1 + Vs * kds / (As * kas)))
  rw [hder.deriv]
  field_simp
  ring

/-- The curve for the relative coverage N/N₀ takes the value 1 at t = 0. -/
theorem relative_coverage_starts_at_one (kds kas As Vs : ℝ) (hkds : 0 < kds) (hkas : 0 < kas) (hAs : 0 < As) (hVs : 0 < Vs) :
    1 / (1 + Vs * kds / (As * kas)) + (1 - 1 / (1 + Vs * kds / (As * kas))) * exp ((-(kds + kas * As / Vs)) * 0) = 1 := by
  norm_num

/-- The desorption constant kds equals the relaxation rate lams times 1 − rs. -/
theorem desorption_constant_from_rate_and_plateau (kds kas As Vs lams rs : ℝ) (hkds : 0 < kds) (hkas : 0 < kas) (hAs : 0 < As)
    (hVs : 0 < Vs) (elams : lams = kds + kas * As / Vs)
    (ers : rs = 1 / (1 + Vs * kds / (As * kas))) :
    (1 - rs) * lams = kds := by
  subst ers elams
  field_simp
  ring

/-- The adsorption constant kas equals the product of the plateau rs, the relaxation rate lams and the volume-to-area ratio Vs/As. -/
theorem adsorption_constant_from_rate_and_plateau (kds kas As Vs lams rs : ℝ) (hkds : 0 < kds) (hkas : 0 < kas) (hAs : 0 < As)
    (hVs : 0 < Vs) (elams : lams = kds + kas * As / Vs)
    (ers : rs = 1 / (1 + Vs * kds / (As * kas))) :
    rs * lams * Vs / As = kas := by
  subst ers elams
  field_simp
  ring

/-- At fixed kds, As and Vs, the derivative of the plateau with respect to the adsorption constant kas is kds·(As/Vs)/lams². -/
theorem derivative_of_plateau_with_respect_to_adsorption_constant (kds kas As Vs lams : ℝ) (hkds : 0 < kds) (hkas : 0 < kas) (hAs : 0 < As) (hVs : 0 < Vs)
    (elams : lams = kds + kas * As / Vs) :
    deriv (fun kas ↦ 1 / (1 + Vs * kds / (As * kas))) kas = kds * (As / Vs) / lams ^ 2 := by
  subst elams
  have hder : HasDerivAt (fun kas ↦ 1 / (1 + Vs * kds / (As * kas))) _ kas :=
    (hasDerivAt_const _ 1).fun_div (((hasDerivAt_const _ (Vs * kds)).fun_div ((hasDerivAt_id' _).const_mul As) (by positivity)).const_add 1) (by positivity)
  rw [hder.deriv]
  field_simp
  ring

/-- The bath concentration C/N₀ given by conservation of Fe equals (As/Vs)·(1 − rs)·(1 − exp(−lams·t)). -/
theorem bath_concentration_as_function_of_time (kds kas As Vs t lams rs ys : ℝ) (hkds : 0 < kds) (hkas : 0 < kas) (hAs : 0 < As)
    (hVs : 0 < Vs) (ht : 0 < t) (elams : lams = kds + kas * As / Vs)
    (ers : rs = 1 / (1 + Vs * kds / (As * kas)))
    (eys : ys = rs + (1 - rs) * exp ((-lams) * t)) :
    As / Vs * (1 - ys) = As / Vs * (1 - rs) * (1 - exp ((-lams) * t)) := by
  subst eys ers elams
  ring

/-- The relative error lams/kds − 1 made by taking the relaxation rate for the desorption constant equals rs/(1 − rs). -/
theorem relative_excess_of_relaxation_rate_over_desorption_constant (kds kas As Vs lams rs : ℝ) (hkds : 0 < kds) (hkas : 0 < kas) (hAs : 0 < As)
    (hVs : 0 < Vs) (hne : 1 - rs ≠ 0) (elams : lams = kds + kas * As / Vs)
    (ers : rs = 1 / (1 + Vs * kds / (As * kas))) :
    lams / kds - 1 = rs / (1 - rs) := by
  subst ers elams
  field_simp
  ring

end DesorptionOfFeFromWafersIn
